import Mathlib

/-!
# Alloy scattering of holes in a SiGe quantum well: two-site average and density of states

Holes in a Si₁₋ₓGeₓ quantum well occupy one parabolic, isotropic subband and scatter off alloy disorder. Each site independently holds Ge with probability x, otherwise Si. Its deviation η from the mean Ge occupation is 1 − x for Ge and −x for Si.

For two sites, the scattering matrix element is η₁a + η₂b·exp(ig), up to an overall phase. Here a and b are the positive amplitudes (UΩ/A)ψ(z)² at the two sites, with U the alloy-disorder energy, Ω the atomic volume, A the sample area and ψ the subband function. The phase difference g is the wave-vector transfer dotted into the sites' in-plane separation.

M is the in-plane effective mass, hb is ħ, and En is the energy from the subband edge. At wave number k, k² = 2·M·En/hb², and A·k²/(4π) states of one spin lie below En.
-/

open Real

namespace AlloyScatteringOfHolesInA

/-- For two alloy sites, the squared modulus of the matrix element, summed over the four Ge/Si occupations with their probabilities, equals x(1 − x)(a² + b²), independent of the phase difference g. The first term on the left combines the Ge–Ge and Si–Si occupations, and the other two are the mixed ones. -/
theorem two_site_mean_square_matrix_element (x a b g : ℝ) (hx : 0 < x) (ha : 0 < a) (hb : 0 < b) (hg : 0 < g) :
    2 * x ^ 2 * (1 - x) ^ 2 * (a ^ 2 + b ^ 2 + 2 * a * b * cos g) + x * (1 - x) * ((1 - x) ^ 2 * a ^ 2 + x ^ 2 * b ^ 2 - 2 * x * (1 - x) * a * b * cos g) + x * (1 - x) * (x ^ 2 * a ^ 2 + (1 - x) ^ 2 * b ^ 2 - 2 * x * (1 - x) * a * b * cos g) = x * (1 - x) * (a ^ 2 + b ^ 2) := by
  ring

/-- The number of states of one spin below the energy En, A·(2·M·En/hb²)/(4π), has the derivative A·M/(2π·hb²) with respect to En. This density of states does not depend on the energy. -/
theorem subband_density_of_states_per_spin (A M En hb : ℝ) (hA : 0 < A) (hM : 0 < M) (hEn : 0 < En) (hhb : 0 < hb) :
    deriv (fun En ↦ A * (2 * M * En / hb ^ 2) / (4 * π)) En = A * M / (2 * π * hb ^ 2) := by
  have hder : HasDerivAt (fun En ↦ A * (2 * M * En / hb ^ 2) / (4 * π)) _ En :=
    ((((hasDerivAt_id' _).const_mul (2 * M)).div_const (hb ^ 2)).const_mul A).div_const (4 * π)
  rw [hder.deriv]
  ring

end AlloyScatteringOfHolesInA
